import Mathlib

/-!
# Avrami law for a crystallising thin film: transformation rate and logarithmic slopes

An amorphous film without lateral edges crystallises at constant temperature. From the incubation time t1 onwards, nuclei form independently at a constant rate J per unit amorphous area and time. Grains span the film's thickness and grow from zero radius at a constant speed w until they meet. With u the time since nucleation began, the annealing time is t = t1 + u.

These premises give the mean crystalline fraction X = 1 − exp(−πJw²u³/3), the Avrami law, which is taken as given here. Its exponent πJw²u³/3 = −ln(1 − X) is the extended fraction. In the reduced time z = u/τ, with τ = [3/(πJw²)]^(1/3), the law reads X = 1 − exp(−z³). The theorems compute derivatives of these expressions with respect to z or u, for positive values of all variables; log is the natural logarithm.
-/

open Real

namespace AvramiLawForACrystallisingThin

/-- For z > 0, the derivative of the crystalline fraction X = 1 − exp(−z³) with respect to the reduced time z is 3z² exp(−z³). -/
theorem crystallisation_rate_in_reduced_time (z : ℝ) (hz : 0 < z) :
    deriv (fun z ↦ 1 - exp (-z ^ 3)) z = 3 * z ^ 2 * exp (-z ^ 3) := by
  have hder : HasDerivAt (fun z ↦ 1 - exp (-z ^ 3)) _ z :=
    ((hasDerivAt_id' _).fun_pow 3).fun_neg.exp.const_sub 1
  rw [hder.deriv]
  ring

/-- The derivative of ln(πJw²u³/3) with respect to u, multiplied by u, equals 3. That is, ln[−ln(1 − X)] has slope 3 against ln u. -/
theorem avrami_slope_against_log_time_since_incubation_eq_three (J w u : ℝ) (hJ : 0 < J) (hw : 0 < w) (hu : 0 < u) :
    u * deriv (fun u ↦ log (π * J * w ^ 2 * u ^ 3 / 3)) u = 3 := by
  have hder : HasDerivAt (fun u ↦ log (π * J * w ^ 2 * u ^ 3 / 3)) _ u :=
    ((((hasDerivAt_id' _).fun_pow 3).const_mul (π * J * w ^ 2)).div_const 3).log (by positivity)
  rw [hder.deriv]
  field_simp
  ring

/-- The derivative of ln(πJw²u³/3) with respect to u, multiplied by the annealing time t1 + u, equals 3(t1 + u)/u. This is the local slope of ln[−ln(1 − X)] against ln(t1 + u). -/
theorem avrami_local_slope_against_log_annealing_time (J w u t1 : ℝ) (hJ : 0 < J) (hw : 0 < w) (hu : 0 < u) (ht1 : 0 < t1) :
    (t1 + u) * deriv (fun u ↦ log (π * J * w ^ 2 * u ^ 3 / 3)) u = 3 * (t1 + u) / u := by
  have hder : HasDerivAt (fun u ↦ log (π * J * w ^ 2 * u ^ 3 / 3)) _ u :=
    ((((hasDerivAt_id' _).fun_pow 3).const_mul (π * J * w ^ 2)).div_const 3).log (by positivity)
  rw [hder.deriv]
  field_simp
  ring

end AvramiLawForACrystallisingThin
